import Mathlib

/-!
# Core excitation energies from Kohn–Sham level differences at half and full core holes

In Kohn–Sham theory with fixed nuclei, an electron is excited from a core spin orbital c to an empty spin orbital v of the same spin. Let q be the number of electrons removed from c and p the number placed in v, both between 0 and 1. The relaxed energy, relative to the ground state, is assumed to be quadratic: E(q,p) = s1·q + s2·p + sA·q²/2 + sB·q·p + sC·p²/2. By Janak's theorem, taken as a premise, ∂E/∂q = −ε_c and ∂E/∂p = ε_v, where ε_c and ε_v are the orbital energies. Hence s1 = −ε_c and s2 = ε_v at q = p = 0, while sA = −∂ε_c/∂q, sB = ∂ε_v/∂q and sC = ∂ε_v/∂p. The level difference ε_v − ε_c is ∂E/∂q + ∂E/∂p, and the excitation energy is E(1,1).
-/

open Real

namespace CoreExcitationEnergiesFromKohnSham

/-- For the quadratic energy, the level difference ε_v − ε_c with half an electron removed from c and half an electron placed in v equals the excitation energy. -/
theorem slater_transition_state_eq_excitation_energy (s1 s2 sA sB sC : ℝ) :
    deriv (fun q ↦ s1 * q + s2 * (1 / 2) + sA * q ^ 2 / 2 + sB * q * (1 / 2) + sC * (1 / 2) ^ 2 / 2) (1 / 2) + deriv (fun p ↦ s1 * (1 / 2) + s2 * p + sA * (1 / 2) ^ 2 / 2 + sB * (1 / 2) * p + sC * p ^ 2 / 2) (1 / 2) = s1 * 1 + s2 * 1 + sA * 1 ^ 2 / 2 + sB * 1 * 1 + sC * 1 ^ 2 / 2 := by
  have hder1 : HasDerivAt (fun q ↦ s1 * q + s2 * (1 / 2) + sA * q ^ 2 / 2 + sB * q * (1 / 2) + sC * (1 / 2) ^ 2 / 2) _ (1 / 2) :=
    (((((hasDerivAt_id' _).const_mul s1).add_const (s2 * (1 / 2))).fun_add ((((hasDerivAt_id' _).fun_pow 2).const_mul sA).div_const 2)).fun_add (((hasDerivAt_id' _).const_mul sB).mul_const (1 / 2))).add_const (sC * (1 / 2) ^ 2 / 2)
  have hder2 : HasDerivAt (fun p ↦ s1 * (1 / 2) + s2 * p + sA * (1 / 2) ^ 2 / 2 + sB * (1 / 2) * p + sC * p ^ 2 / 2) _ (1 / 2) :=
    (((((hasDerivAt_id' _).const_mul s2).const_add (s1 * (1 / 2))).add_const (sA * (1 / 2) ^ 2 / 2)).fun_add ((hasDerivAt_id' _).const_mul (sB * (1 / 2)))).fun_add ((((hasDerivAt_id' _).fun_pow 2).const_mul sC).div_const 2)
  rw [hder1.deriv, hder2.deriv]
  ring

/-- With half an electron removed from c and v empty, the level difference ε_v − ε_c minus the excitation energy is −(sB + sC)/2. -/
theorem half_core_hole_error (s1 s2 sA sB sC : ℝ) :
    deriv (fun q ↦ s1 * q + s2 * 0 + sA * q ^ 2 / 2 + sB * q * 0 + sC * 0 ^ 2 / 2) (1 / 2) + deriv (fun p ↦ s1 * (1 / 2) + s2 * p + sA * (1 / 2) ^ 2 / 2 + sB * (1 / 2) * p + sC * p ^ 2 / 2) 0 - (s1 * 1 + s2 * 1 + sA * 1 ^ 2 / 2 + sB * 1 * 1 + sC * 1 ^ 2 / 2) = (-(sB + sC)) / 2 := by
  have hder1 : HasDerivAt (fun q ↦ s1 * q + s2 * 0 + sA * q ^ 2 / 2 + sB * q * 0 + sC * 0 ^ 2 / 2) _ (1 / 2) :=
    (((((hasDerivAt_id' _).const_mul s1).add_const (s2 * 0)).fun_add ((((hasDerivAt_id' _).fun_pow 2).const_mul sA).div_const 2)).fun_add (((hasDerivAt_id' _).const_mul sB).mul_const 0)).add_const (sC * 0 ^ 2 / 2)
  have hder2 : HasDerivAt (fun p ↦ s1 * (1 / 2) + s2 * p + sA * (1 / 2) ^ 2 / 2 + sB * (1 / 2) * p + sC * p ^ 2 / 2) _ 0 :=
    (((((hasDerivAt_id' _).const_mul s2).const_add (s1 * (1 / 2))).add_const (sA * (1 / 2) ^ 2 / 2)).fun_add ((hasDerivAt_id' _).const_mul (sB * (1 / 2)))).fun_add ((((hasDerivAt_id' _).fun_pow 2).const_mul sC).div_const 2)
  rw [hder1.deriv, hder2.deriv]
  ring

/-- With one electron removed from c and v empty, the level difference ε_v − ε_c minus the excitation energy is (sA − sC)/2. -/
theorem full_core_hole_error (s1 s2 sA sB sC : ℝ) :
    deriv (fun q ↦ s1 * q + s2 * 0 + sA * q ^ 2 / 2 + sB * q * 0 + sC * 0 ^ 2 / 2) 1 + deriv (fun p ↦ s1 * 1 + s2 * p + sA * 1 ^ 2 / 2 + sB * 1 * p + sC * p ^ 2 / 2) 0 - (s1 * 1 + s2 * 1 + sA * 1 ^ 2 / 2 + sB * 1 * 1 + sC * 1 ^ 2 / 2) = (sA - sC) / 2 := by
  have hder1 : HasDerivAt (fun q ↦ s1 * q + s2 * 0 + sA * q ^ 2 / 2 + sB * q * 0 + sC * 0 ^ 2 / 2) _ 1 :=
    (((((hasDerivAt_id' _).const_mul s1).add_const (s2 * 0)).fun_add ((((hasDerivAt_id' _).fun_pow 2).const_mul sA).div_const 2)).fun_add (((hasDerivAt_id' _).const_mul sB).mul_const 0)).add_const (sC * 0 ^ 2 / 2)
  have hder2 : HasDerivAt (fun p ↦ s1 * 1 + s2 * p + sA * 1 ^ 2 / 2 + sB * 1 * p + sC * p ^ 2 / 2) _ 0 :=
    (((((hasDerivAt_id' _).const_mul s2).const_add (s1 * 1)).add_const (sA * 1 ^ 2 / 2)).fun_add ((hasDerivAt_id' _).const_mul (sB * 1))).fun_add ((((hasDerivAt_id' _).fun_pow 2).const_mul sC).div_const 2)
  rw [hder1.deriv, hder2.deriv]
  ring

/-- The energy for creating the core hole and the added electron in separate systems, E(1,0) + E(0,1), exceeds the excitation energy E(1,1) by −sB. This difference is the binding energy of the core exciton. -/
theorem core_exciton_binding_energy (s1 s2 sA sB sC : ℝ) :
    s1 * 1 + s2 * 0 + sA * 1 ^ 2 / 2 + sB * 1 * 0 + sC * 0 ^ 2 / 2 + (s1 * 0 + s2 * 1 + sA * 0 ^ 2 / 2 + sB * 0 * 1 + sC * 1 ^ 2 / 2) - (s1 * 1 + s2 * 1 + sA * 1 ^ 2 / 2 + sB * 1 * 1 + sC * 1 ^ 2 / 2) = -sB := by
  ring

end CoreExcitationEnergiesFromKohnSham
